import Mathlib

/-!
# In-plane stress of a bonded, liquid-filled porous film under pore pressure

A linearly elastic porous film is bonded to a substrate that prevents in-plane strain. Its pores hold liquid at pressure P, measured from saturation; tensile stress is positive. The model consists of hollow spheres that strain uniformly and breathe radially. f is the porosity; Ks, Gs, nus are the solid's bulk modulus, shear modulus and Poisson ratio; Ms = Ks + 4Gs/3, Dm = 3f·Ks + 4Gs. esol is the thickness strain at unchanged surface load, etas the in-plane stress divided by −P. For an unbonded cell, e1, e2, e3 are normal strains, th their sum, Astar the equilibrium breathing amplitude, Kd the drained bulk modulus, Bd the Biot coefficient. For a general isotropic film, Kg, Gg, nug are the drained bulk modulus, shear modulus and Poisson ratio, Bg the Biot coefficient, eg the thickness strain, q the gas-pressure change on its upper face.
-/

open Real

namespace InPlaneStressOfABonded

/-- With the thickness strain esol of the hollow-sphere model, the in-plane stress −2(1 − f)·Gs·esol equals −etas·P, where etas = 3f·Ms/(2(Ms + f·Ks)). -/
theorem bonded_film_stress_from_thickness_strain (Ks Gs f P Ms esol etas : ℝ) (hKs : 0 < Ks) (hGs : 0 < Gs) (hf : 0 < f)
    (hne : 4 * (1 - f) * Gs * (Ms + f * Ks) ≠ 0) (eMs : Ms = Ks + 4 * Gs / 3)
    (eesol : esol = 3 * f * Ms * P / (4 * (1 - f) * Gs * (Ms + f * Ks)))
    (eetas : etas = 3 * f * Ms / (2 * (Ms + f * Ks))) :
    (-2) * (1 - f) * Gs * esol = (-etas) * P := by
  subst eetas eesol eMs
  grind

/-- At the breathing amplitude Astar = f(Ks·th + P)/Dm, the dilatation of the solid, th − 3·Astar, equals (4Gs·th − 3f·P)/Dm. -/
theorem solid_dilatation_at_equilibrium_breathing (Ks Gs f P e1 e2 e3 Dm th Astar : ℝ) (hKs : 0 < Ks) (hGs : 0 < Gs) (hf : 0 < f)
    (eDm : Dm = 3 * f * Ks + 4 * Gs) (eth : th = e1 + e2 + e3)
    (eAstar : Astar = f * (Ks * th + P) / Dm) :
    th - 3 * Astar = (4 * Gs * th - 3 * f * P) / Dm := by
  subst eAstar eth eDm
  field_simp
  ring

/-- The Biot coefficient of the cell, Bd = 3f·Ms/Dm, equals the porosity f plus the term 3f(1 − f)·Ks/Dm. -/
theorem biot_coefficient_eq_porosity_plus_correction (Ks Gs f Dm Ms Bd : ℝ) (hKs : 0 < Ks) (hGs : 0 < Gs) (hf : 0 < f)
    (eDm : Dm = 3 * f * Ks + 4 * Gs) (eMs : Ms = Ks + 4 * Gs / 3)
    (eBd : Bd = 3 * f * Ms / Dm) :
    Bd = f + 3 * f * (1 - f) * Ks / Dm := by
  subst eBd eMs eDm
  field_simp
  ring

/-- The stress coefficient 2f·Gs/Ms of the model with breathing frozen equals f(1 − 2·nus)/(1 − nus), where nus is the Poisson ratio of the solid. -/
theorem frozen_breathing_stress_coefficient_via_poisson_ratio (Ks Gs f Ms nus : ℝ) (hKs : 0 < Ks) (hGs : 0 < Gs) (hf : 0 < f) (hne : 1 - nus ≠ 0)
    (eMs : Ms = Ks + 4 * Gs / 3) (enus : nus = (3 * Ks - 2 * Gs) / (2 * (3 * Ks + Gs))) :
    2 * f * Gs / Ms = f * (1 - 2 * nus) / (1 - nus) := by
  subst enus eMs
  grind

/-- For an isotropic film, the ratio of drained moduli 6Gg/(3Kg + 4Gg) equals (1 − 2·nug)/(1 − nug). -/
theorem drained_modulus_ratio_via_poisson_ratio (Kg Gg nug : ℝ) (hKg : 0 < Kg) (hGg : 0 < Gg) (hne : 1 - nug ≠ 0)
    (enug : nug = (3 * Kg - 2 * Gg) / (2 * (3 * Kg + Gg))) :
    6 * Gg / (3 * Kg + 4 * Gg) = (1 - 2 * nug) / (1 - nug) := by
  subst enug
  grind

/-- At the thickness strain eg = (Bg·P − q)/(Kg + 4Gg/3), the in-plane stress (Kg − 2Gg/3)·eg − Bg·P of a bonded isotropic film equals −Bg·P·(1 − 2·nug)/(1 − nug) − q·nug/(1 − nug). -/
theorem general_in_plane_stress_from_pore_and_gas_pressure (Kg Gg Bg P q eg nug : ℝ) (hKg : 0 < Kg) (hGg : 0 < Gg) (hBg : 0 < Bg)
    (hne : 1 - nug ≠ 0) (eeg : eg = (Bg * P - q) / (Kg + 4 * Gg / 3))
    (enug : nug = (3 * Kg - 2 * Gg) / (2 * (3 * Kg + Gg))) :
    (Kg - 2 * Gg / 3) * eg - Bg * P = (-Bg) * (1 - 2 * nug) / (1 - nug) * P - nug / (1 - nug) * q := by
  subst enug eeg
  grind

/-- The auxiliary moduli of the cell satisfy Ks + Dm/3 = Ms + f·Ks. -/
theorem auxiliary_moduli_identity (Ks Gs f Dm Ms : ℝ) (hKs : 0 < Ks) (hGs : 0 < Gs) (hf : 0 < f)
    (eDm : Dm = 3 * f * Ks + 4 * Gs) (eMs : Ms = Ks + 4 * Gs / 3) :
    Ks + Dm / 3 = Ms + f * Ks := by
  subst eMs eDm
  ring

/-- The drained biaxial modulus of an isotropic film, written in terms of Kg and Gg, equals 3Kg(1 − 2·nug)/(1 − nug). -/
theorem biaxial_modulus_via_poisson_ratio (Kg Gg nug : ℝ) (hKg : 0 < Kg) (hGg : 0 < Gg) (hne : 1 - nug ≠ 0)
    (enug : nug = (3 * Kg - 2 * Gg) / (2 * (3 * Kg + Gg))) :
    2 * Kg + 2 * Gg / 3 - 2 * (Kg - 2 * Gg / 3) ^ 2 / (Kg + 4 * Gg / 3) = 3 * Kg * (1 - 2 * nug) / (1 - nug) := by
  subst enug
  grind

/-- The cell's Biot coefficient Bd = 3f·Ms/Dm and drained bulk modulus Kd = 4(1 − f)·Ks·Gs/Dm satisfy Bd = 1 − Kd/Ks. -/
theorem biot_coefficient_eq_one_minus_bulk_modulus_ratio (Ks Gs f Dm Ms Bd Kd : ℝ) (hKs : 0 < Ks) (hGs : 0 < Gs) (hf : 0 < f)
    (eDm : Dm = 3 * f * Ks + 4 * Gs) (eMs : Ms = Ks + 4 * Gs / 3)
    (eBd : Bd = 3 * f * Ms / Dm) (eKd : Kd = 4 * (1 - f) * Ks * Gs / Dm) :
    Bd = 1 - Kd / Ks := by
  subst eKd eBd eMs eDm
  field_simp
  ring

end InPlaneStressOfABonded
